import Mathlib

/-!
# Slip conditions for gas flow between two bonding wafers

Two identical wafers bond along a straight front, and gas flows along the gap between them. The flow is viscous, without inertia, and has constant density and viscosity. The gas slips at both walls, with a slip length equal to its mean free path.

Here `gap` is the full local distance between the wafers, and `z` runs across it from 0 to `gap`. `slope` is the pressure gradient dp/dx, where x is the distance along the gap from the contact edge. `vis` is the gas viscosity and `Lam` is the slip length. The theorems take `gap`, `slope`, `vis` and `Lam` to be positive.

The profile of the gas velocity along x is

u(z) = −slope/(2·vis) · (z·(gap − z) + Lam·gap),

and `deriv` gives its derivative du/dz.
-/

open Real

namespace SlipConditionsForGasFlowBetween

/-- At the wall z = 0, the gas velocity u equals the slip length times du/dz. -/
theorem velocity_profile_satisfies_slip_at_lower_wall (gap slope vis Lam : ℝ) (hgap : 0 < gap) (hslope : 0 < slope) (hvis : 0 < vis)
    (hLam : 0 < Lam) :
    (-slope) / (2 * vis) * (0 * (gap - 0) + Lam * gap) = Lam * deriv (fun z ↦ (-slope) / (2 * vis) * (z * (gap - z) + Lam * gap)) 0 := by
  have hder : HasDerivAt (fun z ↦ (-slope) / (2 * vis) * (z * (gap - z) + Lam * gap)) _ 0 :=
    (((hasDerivAt_id' _).fun_mul ((hasDerivAt_id' _).const_sub gap)).add_const (Lam * gap)).const_mul ((-slope) / (2 * vis))
  rw [hder.deriv]
  ring

/-- At the wall z = gap, the gas velocity u equals minus the slip length times du/dz. -/
theorem velocity_profile_satisfies_slip_at_upper_wall (gap slope vis Lam : ℝ) (hgap : 0 < gap) (hslope : 0 < slope) (hvis : 0 < vis)
    (hLam : 0 < Lam) :
    (-slope) / (2 * vis) * (gap * (gap - gap) + Lam * gap) = (-Lam) * deriv (fun z ↦ (-slope) / (2 * vis) * (z * (gap - z) + Lam * gap)) gap := by
  have hder : HasDerivAt (fun z ↦ (-slope) / (2 * vis) * (z * (gap - z) + Lam * gap)) _ gap :=
    (((hasDerivAt_id' _).fun_mul ((hasDerivAt_id' _).const_sub gap)).add_const (Lam * gap)).const_mul ((-slope) / (2 * vis))
  rw [hder.deriv]
  ring

end SlipConditionsForGasFlowBetween
